import Mathlib

/-!
# Hydrogen site blocking and steady coverage in SiGe growth from silane and germane

A SiGe film grows by irreversible adsorption of silane and germane on a surface whose sites are empty or hold one H atom; θ is the occupied fraction.

In the two pair theorems, w is θ and Cv is the covariance ⟨s₁s₂⟩ − θ² of two sites' occupation numbers (0 or 1), so both are occupied with probability w² + Cv.

In the hydrogen balance, w is instead the empty fraction 1 − θ, and occupation is random. Silane is assumed to need two empty sites and germane one. AS and AG are their respective adsorption rates per site on the hydrogen-free surface. Each reacting molecule supplies four H atoms. Hydrogen leaves as H₂ from neighbouring occupied sites, and Kk is the desorption constant, defined so that Kk·θ² H atoms are lost per site and unit time. In steady growth, supply equals loss.
-/

open Real

namespace HydrogenSiteBlockingAndSteadyCoverage

/-- For two sites with coverage w and positive covariance Cv, one minus the probability that both are occupied, minus the probability that exactly one is occupied, equals (1 − w)² + Cv. This is the probability that both are empty. -/
theorem empty_pair_probability_with_covariance (Cv w : ℝ) (hCv : 0 < Cv) (hw : 0 < w) :
    1 - (w ^ 2 + Cv) - 2 * (w - (w ^ 2 + Cv)) = (1 - w) ^ 2 + Cv := by
  ring

/-- With the covariance w(1 − w) of two sites that are always occupied together, at coverage w, the probability (1 − w)² + w(1 − w) that both are empty reduces to 1 − w. -/
theorem empty_pair_probability_for_paired_hydrogen (w : ℝ) (hw : 0 < w) :
    (1 - w) ^ 2 + w * (1 - w) = 1 - w := by
  ring

/-- For site orders 2 (silane) and 1 (germane), the hydrogen supply minus the desorption loss per site equals (4AS − Kk)w² + (4AG + 2Kk)w − Kk, where w is the empty fraction. -/
theorem hydrogen_balance_quadratic_in_empty_fraction (AS AG Kk w : ℝ) (hAS : 0 < AS) (hAG : 0 < AG) (hKk : 0 < Kk) (hw : 0 < w) :
    4 * (AS * w ^ 2 + AG * w) - Kk * (1 - w) ^ 2 = (4 * AS - Kk) * w ^ 2 + (4 * AG + 2 * Kk) * w - Kk := by
  ring

/-- The discriminant of the hydrogen-balance quadratic, with coefficients 4AS − Kk, 4AG + 2Kk and −Kk, equals 16(AG² + Kk(AS + AG)). -/
theorem hydrogen_balance_discriminant (AS AG Kk : ℝ) (hAS : 0 < AS) (hAG : 0 < AG) (hKk : 0 < Kk) :
    (4 * AG + 2 * Kk) ^ 2 + 4 * Kk * (4 * AS - Kk) = 16 * (AG ^ 2 + Kk * (AS + AG)) := by
  ring

end HydrogenSiteBlockingAndSteadyCoverage
